import Mathlib

/-!
# Rotational diffusion of a magnetic moment: thermal balance and exchange tail

A classical magnetic moment of fixed length mo precesses with damping a and gyromagnetic ratio gg > 0 in an isotropic white-noise field, so that its direction diffuses with rotational diffusion constant D. The thermal energy k_BT is kt.

In a fixed field of strength bb, z is the cosine of the angle between moment and field, and the Boltzmann density is proportional to exp(mo·bb·z/kt).

Without an external field, exchange acts as a mean field along the magnetisation, and w = T_C/T is the ratio of Curie temperature to bath temperature. Here m is the mean cosine of the angle to the initial direction, and q is the mean of the second Legendre polynomial of that cosine. For small m, dq/dt = −6Dq + (18/5)D·w·m², and m² decays at the rate 4D(1 − w). Aq is the coefficient in q = Aq·m².
-/

open Real

namespace RotationalDiffusionOfAMagneticMoment

/-- With the diffusion constant D = a·gg·kt/(mo(1 + a²)), the drift and diffusion terms of the probability current along z cancel for the Boltzmann factor. -/
theorem drift_balances_diffusion_for_boltzmann_factor (z a gg bb kt mo : ℝ) (ha : 0 < a) (hgg : 0 < gg) (hbb : 0 < bb) (hkt : 0 < kt)
    (hmo : 0 < mo) :
    a * gg * bb / (1 + a ^ 2) * exp (mo * bb * z / kt) = a * gg * kt / (mo * (1 + a ^ 2)) * deriv (fun z ↦ exp (mo * bb * z / kt)) z := by
  have hder : HasDerivAt (fun z ↦ exp (mo * bb * z / kt)) _ z :=
    (((hasDerivAt_id' _).const_mul (mo * bb)).div_const kt).exp
  rw [hder.deriv]
  field_simp

/-- With Aq = 9w/(5(1 + 2w)), the form q = Aq·m² satisfies the small-m rate equation for q, here divided by D·m². -/
theorem second_legendre_moment_follows_squared_magnetisation (w Aq : ℝ) (hw : 0 < w) (eAq : Aq = 9 * w / (5 * (1 + 2 * w))) :
    (-4) * (1 - w) * Aq = (-6) * Aq + 18 * w / 5 := by
  subst eAq
  field_simp
  ring

end RotationalDiffusionOfAMagneticMoment
